import Mathlib

/-!
# Screened excitons in a plasma with fixed charge

An electron and a hole with reduced mass μ attract each other through a screened Coulomb potential in a semiconductor of permittivity ε. L is the screening length and A = 4πεħ²/(μq²) the exciton radius, with q > 0 the elementary charge. In the trial state proportional to exp(−r/b), where r is the electron–hole distance, the pair has the mean energy A²/b² − 2A/(b(1 + b/(2L))²), in units of ħ²/(2μA²).

The free carriers are nondegenerate and share the temperature T. n and p are the densities of free electrons and free holes at zero potential, and x = qφ/(k_BT) is the reduced electrostatic potential, with φ the potential itself. The potential changes the densities to n·exp(x) and p·exp(−x). A uniform fixed charge of net density n − p, in units of q, makes the undisturbed material neutral and does not respond to the potential.
-/

open Real

namespace ScreenedExcitonsInAPlasmaWith

/-- At the trial radius b = 2L, the expression for the mean energy of the pair, in units of ħ²/(2μA²), equals A/(4L) · (A/L − 1). -/
theorem mean_energy_at_trial_radius_two_screening_lengths (L A : ℝ) (hL : 0 < L) (hA : 0 < A) :
    A ^ 2 / (2 * L) ^ 2 - 2 * A / (2 * L * (1 + 2 * L / (2 * L)) ^ 2) = A / (4 * L) * (A / L - 1) := by
  field_simp
  ring

/-- The derivative of the total charge density, in units of q, with respect to the reduced potential x is −(n + p) at x = 0. -/
theorem deriv_charge_density_at_zero_potential (n p : ℝ) (hn : 0 < n) (hp : 0 < p) :
    deriv (fun x ↦ p * exp (-x) - n * exp x + n - p) 0 = -(n + p) := by
  have hder : HasDerivAt (fun x ↦ p * exp (-x) - n * exp x + n - p) _ 0 :=
    ((((hasDerivAt_id' _).fun_neg.exp.const_mul p).fun_sub ((hasDerivAt_id' _).exp.const_mul n)).add_const n).sub_const p
  rw [hder.deriv]
  simp
  ring

end ScreenedExcitonsInAPlasmaWith
